import Mathlib

/-!
# Thermal conductance of a weak carbon–gold bond

Two harmonic solids, carbon (a) and gold (b), are joined by a spring of stiffness ks between their end atoms, of masses ma and mb. Without the bond, these atoms have independent classical thermal displacements ua and ub, and local vibrational densities ra and rb at angular frequency om. Their displacements per unit force are ga and gb, physically complex but taken here as positive reals, like all variables. A bond force f shifts the displacements to ua − ga·f and ub + gb·f.

For atom a, the response has imaginary part π·ra/(2·ma·om), and equipartition gives the displacement spectrum k_B·Tₐ·ra/(ma·om²) at temperature Tₐ; likewise for b. The conductance is the frequency integral of 2·k_B·ks²/π times both imaginary parts, divided by |D|², where D = 1 + ks·(ga + gb). The weak-bond limit sets D = 1.
-/

open Real

namespace ThermalConductanceOfAWeakCarbon

/-- For positive real responses and displacements, the force f = ks·(ua − ub)/(1 + ks·(ga + gb)) equals the stiffness times the difference of the shifted displacements ua − ga·f and ub + gb·f. -/
theorem bond_force_is_self_consistent (ks ga gb ua ub : ℝ) (hks : 0 < ks) (hga : 0 < ga) (hgb : 0 < gb) (hua : 0 < ua)
    (hub : 0 < ub) :
    ks * (ua - ga * ks * (ua - ub) / (1 + ks * (ga + gb)) - (ub + gb * ks * (ua - ub) / (1 + ks * (ga + gb)))) = ks * (ua - ub) / (1 + ks * (ga + gb)) := by
  field_simp
  ring

/-- The product of om, the imaginary part of the gold response and the weak-bond force spectrum per unit k_B·Tₐ, ks²·ra/(ma·om²), equals π·ks²·ra·rb/(2·ma·mb·om²). This product is the power that the carbon motion feeds into the gold, per unit angular frequency and per unit k_B·Tₐ. -/
theorem weak_bond_power_spectrum_in_terms_of_densities (ks ra rb ma mb om : ℝ) (hks : 0 < ks) (hra : 0 < ra) (hrb : 0 < rb) (hma : 0 < ma)
    (hmb : 0 < mb) (hom : 0 < om) :
    om * (π * rb / (2 * mb * om)) * ks ^ 2 * ra / (ma * om ^ 2) = π * ks ^ 2 * ra * rb / (2 * ma * mb * om ^ 2) := by
  field_simp

/-- The weak-bond conductance integrand divided by k_B, which is 2·ks²/π times the imaginary parts of the two responses, equals π·ks²·ra·rb/(2·ma·mb·om²). -/
theorem weak_bond_conductance_integrand_in_terms_of_densities (ks ra rb ma mb om : ℝ) (hks : 0 < ks) (hra : 0 < ra) (hrb : 0 < rb) (hma : 0 < ma)
    (hmb : 0 < mb) (hom : 0 < om) :
    2 * ks ^ 2 / π * (π * ra / (2 * ma * om)) * (π * rb / (2 * mb * om)) = π * ks ^ 2 * ra * rb / (2 * ma * mb * om ^ 2) := by
  field_simp

end ThermalConductanceOfAWeakCarbon
